import Mathlib

/-!
# Transmission-zero polynomial of a four-resonator filter with direct source-load coupling

A lossless, reciprocal, symmetric folded filter has four resonators between a source S and a load L. Its couplings are frequency-independent and normalised to unit port resistances and a reference bandwidth: s = M_S1 = M_4L couples the ports, u = M₁₂ = M₃₄ and v = M₂₃ form the main line, the cross-coupling is M₁₄ = −r, and d = M_SL couples source and load directly.

With x = Ω², the square of the normalised frequency, every finite transmission zero is a root of

P = d·x² − bb·x + cc.

This form is taken as given. Here bb = s²r + d·sg is minus the coefficient of x, and cc = q(dq + s²v) is the constant term, with sg = 2u² + v² + r² and q = u² + vr. Further abbreviations are ee = 4u² + (v + r)² and ff = 2u² + r(v + r).
-/

open Real

namespace TransmissionZeroPolynomialOfAFour

/-- For positive s, u, v, r and d, the discriminant bb² − 4·d·cc of P as a quadratic in x equals ee·(v − r)²·d² − 2·ff·s²·(v − r)·d + s⁴r². -/
theorem discriminant_in_terms_of_direct_coupling (s u v r d sg bb q cc ee ff : ℝ) (hs : 0 < s) (hu : 0 < u) (hv : 0 < v) (hr : 0 < r)
    (hd : 0 < d) (esg : sg = 2 * u ^ 2 + v ^ 2 + r ^ 2) (ebb : bb = s ^ 2 * r + d * sg)
    (eq : q = u ^ 2 + v * r) (ecc : cc = q * (d * q + s ^ 2 * v))
    (eee : ee = 4 * u ^ 2 + (v + r) ^ 2) (eff : ff = 2 * u ^ 2 + r * (v + r)) :
    bb ^ 2 - 4 * d * cc = ee * (v - r) ^ 2 * d ^ 2 - 2 * ff * s ^ 2 * (v - r) * d + s ^ 4 * r ^ 2 := by
  subst eff eee ecc eq ebb esg
  ring

/-- When the main-line coupling u is zero, P factors as (x − v²)(d·x − d·r² − s²r), for positive s, v, r, d and x. -/
theorem zero_polynomial_factors_when_u_vanishes (s v r d x : ℝ) (hs : 0 < s) (hv : 0 < v) (hr : 0 < r) (hd : 0 < d) (hx : 0 < x) :
    d * x ^ 2 - (s ^ 2 * r + d * (2 * 0 ^ 2 + v ^ 2 + r ^ 2)) * x + (0 ^ 2 + v * r) * (d * (0 ^ 2 + v * r) + s ^ 2 * v) = (x - v ^ 2) * (d * x - d * r ^ 2 - s ^ 2 * r) := by
  ring

end TransmissionZeroPolynomialOfAFour
